import Mathlib

/-!
# Linear correction and vertex position for parabolic wafer distortion

In an exposure field on a wafer, the displacement of buried marks along x is modelled as a parabola in t, the position relative to the field centre divided by the field's half-width; the edges are at t = ±1. A linear correction leaves the error k·t² − p − r·t, where k is the parabola's quadratic coefficient, and p and r are the correction's constant term and slope minus those of the parabola.

A least-squares parabola through readings at t = −1, −1/2, 0, 1/2, 1 has linear coefficient b1 and quadratic coefficient k1, both positive. Its vertex lies at t = −fd with fd = b1/(2·k1), so fd is the distance from vertex to field centre in half-widths. The reading errors are independent with equal variance σ², so the errors of b1 and k1 are uncorrelated, with variances 2σ²/5 and 8σ²/7.
-/

open Real

namespace LinearCorrectionAndVertexPositionFor

/-- The sum of the errors left at the two field edges, minus twice the error left at the field centre, equals twice the quadratic coefficient k. -/
theorem edge_errors_sub_twice_centre_error_eq_twice_quadratic_coeff (p r k : ℝ) :
    k - p - r + (k - p + r) - 2 * (-p) = 2 * k := by
  ring

/-- The first-order propagated variance of fd, in units of σ², equals fd² times the sum of the variances of b1 and k1, each in units of σ² and divided by the square of its coefficient. -/
theorem vertex_distance_variance_eq_sq_mul_sum_relative_variances (b1 k1 fd : ℝ) (hb1 : 0 < b1) (hk1 : 0 < k1) (efd : fd = b1 / (2 * k1)) :
    2 * (deriv (fun b1 ↦ b1 / (2 * k1)) b1) ^ 2 / 5 + 8 * (deriv (fun k1 ↦ b1 / (2 * k1)) k1) ^ 2 / 7 = fd ^ 2 * (2 / (5 * b1 ^ 2) + 8 / (7 * k1 ^ 2)) := by
  subst efd
  have hder1 : HasDerivAt (fun b1 ↦ b1 / (2 * k1)) _ b1 :=
    (hasDerivAt_id' _).div_const (2 * k1)
  have hder2 : HasDerivAt (fun k1 ↦ b1 / (2 * k1)) _ k1 :=
    (hasDerivAt_const _ b1).fun_div ((hasDerivAt_id' _).const_mul 2) (by positivity)
  rw [hder1.deriv, hder2.deriv]
  field_simp
  ring

end LinearCorrectionAndVertexPositionFor
